import Mathlib

/-!
# Destruction of SF₆ with fluorine recapture

In a well-mixed plasma parcel of constant volume and temperature, SF₆ breaks into SF₅ and F at the constant rate k1 per molecule. SF₅ either recaptures F, with frequency gf, or is oxidised irreversibly by O atoms to SOF₄ and F, with constant frequency ks. With SF₅ in a quasi-steady state, the net destruction constant of SF₆ is k1·ks/(ks + gf).

When the released fluorine accumulates, y is the number density of SF₆, y0 its initial value, f0 the initial density of F atoms and kr the two-body recapture coefficient. The SF₅ density is neglected in the fluorine balance, so the F density is f0 + 2·(y0 − y). Then sgy = ks + kr·(f0 + 2·(y0 − y)) is the total loss frequency of SF₅, and rq = k1·y/sgy is its quasi-steady density.
-/

open Real

namespace DestructionOfSfWithFluorineRecapture

/-- The logarithmic derivative of the net destruction constant with respect to the oxidation frequency ks, at fixed k1 and gf, is gf/(ks + gf). This is the fraction of the total SF₅ loss frequency that is due to recapture. -/
theorem log_sensitivity_to_oxidation_frequency (k1 ks gf : ℝ) (hk1 : 0 < k1) (hks : 0 < ks) (hgf : 0 < gf) :
    ks * deriv (fun ks ↦ log (k1 * ks / (ks + gf))) ks = gf / (ks + gf) := by
  have hder : HasDerivAt (fun ks ↦ log (k1 * ks / (ks + gf))) _ ks :=
    (((hasDerivAt_id' _).const_mul k1).fun_div ((hasDerivAt_id' _).add_const gf) (by positivity)).log (by positivity)
  rw [hder.deriv]
  field_simp
  ring

/-- The logarithmic derivative of the net destruction constant with respect to the recapture frequency gf, at fixed k1 and ks, is −gf/(ks + gf). -/
theorem log_sensitivity_to_recapture_frequency (k1 ks gf : ℝ) (hk1 : 0 < k1) (hks : 0 < ks) (hgf : 0 < gf) :
    gf * deriv (fun gf ↦ log (k1 * ks / (ks + gf))) gf = (-gf) / (ks + gf) := by
  have hder : HasDerivAt (fun gf ↦ log (k1 * ks / (ks + gf))) _ gf :=
    ((hasDerivAt_const _ (k1 * ks)).fun_div ((hasDerivAt_id' _).const_add ks) (by positivity)).log (by positivity)
  rw [hder.deriv]
  field_simp
  ring

/-- If SF₆ is destroyed at the rate k1·ks·y/sgy, the resulting rate of decrease of the quasi-steady SF₅ density, divided by the SF₅ loss term sgy·rq, is (k1·ks/sgy²)·(1 + 2·kr·y/sgy). -/
theorem quasi_steady_radical_decline_relative_to_loss (k1 ks y y0 kr f0 sgy rq : ℝ) (hk1 : 0 < k1) (hks : 0 < ks) (hy : 0 < y) (hy0 : 0 < y0)
    (hkr : 0 < kr) (hf0 : 0 < f0) (hne : sgy ≠ 0) (hne1 : sgy * rq ≠ 0)
    (hne2 : ks + kr * (f0 + 2 * (y0 - y)) ≠ 0) (hne3 : sgy ^ 2 ≠ 0)
    (esgy : sgy = ks + kr * (f0 + 2 * (y0 - y))) (erq : rq = k1 * y / sgy) :
    deriv (fun y ↦ k1 * y / (ks + kr * (f0 + 2 * (y0 - y)))) y * (k1 * ks * y / sgy) / (sgy * rq) = k1 * ks / sgy ^ 2 * (1 + 2 * kr * y / sgy) := by
  subst erq esgy
  have hder : HasDerivAt (fun y ↦ k1 * y / (ks + kr * (f0 + 2 * (y0 - y)))) _ y :=
    ((hasDerivAt_id' _).const_mul k1).fun_div ((((((hasDerivAt_id' _).const_sub y0).const_mul 2).const_add f0).const_mul kr).const_add ks) hne2
  rw [hder.deriv]
  field_simp
  ring

end DestructionOfSfWithFluorineRecapture
